import Mathlib

/-!
# Conversion and gas expansion in a hot-wall deposition tube

A precursor gas such as germane flows through a hot-wall tube and deposits a solid on the wall, GeH₄ → Ge + 2 H₂. The premises are steady state, plug flow, an ideal gas at constant temperature and pressure, and a wall reaction of first order in the precursor with rate constant k.

X is the converted fraction of the precursor, y its mole fraction in the feed, whose remainder is inert, and nu the number of gas molecules released per precursor molecule consumed. ve = y(nu − 1) is the relative change of gas volume at full conversion. Relative to their inlet values, the volume flow is 1 + ve·X and the precursor concentration is (1 − X)/(1 + ve·X). The wall area needed to reach X, multiplied by k and divided by the inlet volume flow, is the Damköhler number (1 + ve) ln(1/(1 − X)) − ve·X.
-/

open Real

namespace ConversionAndGasExpansionInA

/-- Per mole of feed, the inert gas, the remaining precursor and the gaseous product add up to a total molar flow of 1 + y(nu − 1)X. -/
theorem total_molar_flow_at_conversion (X y nu : ℝ) (hX : 0 < X) (hy : 0 < y) (hnu : 0 < nu) :
    1 - y + y * (1 - X) + nu * y * X = 1 + y * (nu - 1) * X := by
  ring

/-- The relative volume flow times the derivative of the relative precursor concentration with respect to X equals −(1 + ve)/(1 + ve·X). -/
theorem volume_flow_mul_deriv_concentration (X ve : ℝ) (hX : 0 < X) (hve : 0 < ve) :
    (1 + ve * X) * deriv (fun X ↦ (1 - X) / (1 + ve * X)) X = (-(1 + ve)) / (1 + ve * X) := by
  have hder : HasDerivAt (fun X ↦ (1 - X) / (1 + ve * X)) _ X :=
    ((hasDerivAt_id' _).const_sub 1).fun_div (((hasDerivAt_id' _).const_mul ve).const_add 1) (by positivity)
  rw [hder.deriv]
  field_simp
  ring

/-- The relative concentration times the derivative of the relative volume flow with respect to X, added to the concentration-change term −(1 + ve)/(1 + ve·X), gives −1. -/
theorem concentration_and_flow_terms_sum_to_neg_one (X ve : ℝ) (hX : 0 < X) (hve : 0 < ve) :
    (1 - X) / (1 + ve * X) * deriv (fun X ↦ 1 + ve * X) X - (1 + ve) / (1 + ve * X) = -1 := by
  have hder : HasDerivAt (fun X ↦ 1 + ve * X) _ X :=
    ((hasDerivAt_id' _).const_mul ve).const_add 1
  rw [hder.deriv]
  field_simp
  ring

/-- The derivative of the Damköhler number (1 + ve) ln(1/(1 − X)) − ve·X with respect to the conversion X is (1 + ve·X)/(1 − X). -/
theorem deriv_damkohler_number_wrt_conversion (X ve : ℝ) (hX : 0 < X) (hve : 0 < ve) (hne : 1 - X ≠ 0) :
    deriv (fun X ↦ (1 + ve) * log (1 / (1 - X)) - ve * X) X = (1 + ve * X) / (1 - X) := by
  have hder : HasDerivAt (fun X ↦ (1 + ve) * log (1 / (1 - X)) - ve * X) _ X :=
    ((((hasDerivAt_const _ 1).fun_div ((hasDerivAt_id' _).const_sub 1) hne).log (by positivity)).const_mul (1 + ve)).fun_sub ((hasDerivAt_id' _).const_mul ve)
  rw [hder.deriv]
  field_simp
  ring

end ConversionAndGasExpansionInA
